import Mathlib

/-!
# Geometry of the free-air ball melted from a bonding wire

The end of a cylindrical bonding wire melts and freezes into a ball with the wire's mass per volume, losing no mass. Gravity is neglected, and the melt takes the shape of least surface area. If contact with the wire is disregarded, the ball is a complete sphere: DD is its diameter and z is the height above its lowest point.

An attached ball is instead a sphere cut off by the flat end of the unmelted wire and pinned to its rim. Here aa is the wire radius and hh is the height of that flat end above the ball's lowest point. The attached ball has diameter hh + aa²/hh and volume (π/6)(hh³ + 3·aa²·hh), so hh³ + 3·aa²·hh is the cubed diameter of the complete sphere of equal volume. These geometric expressions are taken as given; the theorems are algebraic identities.
-/

open Real

namespace GeometryOfTheFreeAirBall

/-- The squared radius of a sphere's horizontal section at height z, given by Pythagoras as (DD/2)² − (z − DD/2)², equals z(DD − z). -/
theorem sphere_section_radius_squared (z DD : ℝ) (hz : 0 < z) (hDD : 0 < DD) :
    (DD / 2) ^ 2 - (z - DD / 2) ^ 2 = z * (DD - z) := by
  ring

/-- For a sphere of diameter DD, the cube of the area π·DD² equals 36π times the square of the volume π·DD³/6. -/
theorem sphere_attains_isoperimetric_equality (DD : ℝ) (hDD : 0 < DD) :
    (π * DD ^ 2) ^ 3 = 36 * π * (π * DD ^ 3 / 6) ^ 2 := by
  ring

/-- The cubed diameter of the attached ball exceeds that of the complete sphere of equal volume by 3·aa⁴/hh + aa⁶/hh³. -/
theorem attached_ball_cubed_diameter_excess (aa hh : ℝ) (haa : 0 < aa) (hhh : 0 < hh) :
    (hh + aa ^ 2 / hh) ^ 3 - (hh ^ 3 + 3 * aa ^ 2 * hh) = 3 * aa ^ 4 / hh + aa ^ 6 / hh ^ 3 := by
  field_simp
  ring

end GeometryOfTheFreeAirBall
